import Mathlib

/-!
# The scaled pulse of a step-recovery diode impulse generator

An ideal inductor L feeds a step-recovery diode in parallel with a load R. At time zero the diode snaps to a constant capacitance C, with zero voltage across it and inductor current I₀ > 0. The source voltage is zero during the pulse.

In the theorems, t is the scaled time, the time since the snap divided by √(LC). The damping ratio is z = √(L/C)/(2R), and ss = √(1 − z²); the hypotheses z > 0 and √(1 − z²) ≠ 0 mean 0 < z < 1. y0 is the load voltage divided by I₀√(L/C), and eta0 is the inductor current divided by I₀. Kirchhoff's laws require dy0/dt = eta0 − 2z·y0 and d(eta0)/dt = −y0. The theorems concern the closed forms

y0 = exp(−z·t)·sin(ss·t)/ss,
eta0 = exp(−z·t)·(cos(ss·t) + z·sin(ss·t)/ss).
-/

open Real

namespace TheScaledPulseOfAStep

/-- For 0 < z < 1 and t > 0, the derivative of the closed-form scaled voltage y0 with respect to the scaled time t equals eta0 − 2z·y0. This is Kirchhoff's current law in scaled form: the capacitor current is the inductor current minus the load current. -/
theorem scaled_voltage_satisfies_current_law (z t ss eta0 y0 : ℝ) (hz : 0 < z) (ht : 0 < t) (hne : ss ≠ 0) (hne1 : √(1 - z ^ 2) ≠ 0)
    (ess : ss = √(1 - z ^ 2))
    (eeta0 : eta0 = exp ((-z) * t) * (cos (ss * t) + z * sin (ss * t) / ss))
    (ey0 : y0 = exp ((-z) * t) * sin (ss * t) / ss) :
    deriv (fun t ↦ exp ((-z) * t) * sin (√(1 - z ^ 2) * t) / √(1 - z ^ 2)) t = eta0 - 2 * z * y0 := by
  subst ey0 eeta0 ess
  have hder : HasDerivAt (fun t ↦ exp ((-z) * t) * sin (√(1 - z ^ 2) * t) / √(1 - z ^ 2)) _ t :=
    (((hasDerivAt_id' _).const_mul (-z)).exp.fun_mul ((hasDerivAt_id' _).const_mul (√(1 - z ^ 2))).sin).div_const (√(1 - z ^ 2))
  rw [hder.deriv]
  field_simp
  ring

/-- For 0 < z < 1 and t > 0, the derivative of the closed-form scaled current eta0 with respect to the scaled time t equals −y0. This is the scaled inductor equation with zero source voltage. -/
theorem scaled_current_satisfies_inductor_equation (z t ss y0 : ℝ) (hz : 0 < z) (ht : 0 < t) (hne : ss ≠ 0) (hne1 : √(1 - z ^ 2) ≠ 0)
    (ess : ss = √(1 - z ^ 2)) (ey0 : y0 = exp ((-z) * t) * sin (ss * t) / ss) :
    deriv (fun t ↦ exp ((-z) * t) * (cos (√(1 - z ^ 2) * t) + z * sin (√(1 - z ^ 2) * t) / √(1 - z ^ 2))) t = -y0 := by
  subst ey0 ess
  have hder : HasDerivAt (fun t ↦ exp ((-z) * t) * (cos (√(1 - z ^ 2) * t) + z * sin (√(1 - z ^ 2) * t) / √(1 - z ^ 2))) _ t :=
    ((hasDerivAt_id' _).const_mul (-z)).exp.fun_mul (((hasDerivAt_id' _).const_mul (√(1 - z ^ 2))).cos.fun_add ((((hasDerivAt_id' _).const_mul (√(1 - z ^ 2))).sin.const_mul z).div_const (√(1 - z ^ 2))))
  rw [hder.deriv]
  grind

/-- The closed-form scaled current equals 1 at t = 0, which corresponds to the inductor current I₀ at the snap. -/
theorem scaled_current_is_one_at_snap (z : ℝ) (hz : 0 < z) (hne : √(1 - z ^ 2) ≠ 0) :
    exp ((-z) * 0) * (cos (√(1 - z ^ 2) * 0) + z * sin (√(1 - z ^ 2) * 0) / √(1 - z ^ 2)) = 1 := by
  norm_num

end TheScaledPulseOfAStep
